import Mathlib

/-!
# Hydrated surface phases in water vapour: chemical potential and stability window

A surface exchanges water with an ideal vapour at fixed temperature. The vapour has M molecules, treated as a continuous number, and thermal energy w = k_B T. One molecule in the vapour volume has partition function q. Energies are counted from a free molecule at rest in its ground state. With Stirling's formula, the vapour's free energy is M·w·(ln(M/q) − 1).

Three surface phases have water contents n₁ < n₂ < n₃ (molecules per area), with gaps b = n₂ − n₁ and d = n₃ − n₂. Their free energies per area are G1, G2, G3, taken positive here. Phases 1 and 2 are equally stable at the water chemical potential (G2 − G1)/b, phases 2 and 3 at (G3 − G2)/d. The straight line through (n₁, G1) and (n₃, G3) has height (d·G1 + b·G3)/(b + d) at n₂.
-/

open Real

namespace HydratedSurfacePhasesInWaterVapour

/-- For positive w, M and q, the derivative of the ideal vapour's free energy M·w·(ln(M/q) − 1) with respect to the number of molecules M, its chemical potential, is w·ln(M/q). -/
theorem ideal_vapour_chemical_potential (w M q : ℝ) (hw : 0 < w) (hM : 0 < M) (hq : 0 < q) :
    deriv (fun M ↦ M * w * (log (M / q) - 1)) M = w * log (M / q) := by
  have hder : HasDerivAt (fun M ↦ M * w * (log (M / q) - 1)) _ M :=
    ((hasDerivAt_id' _).mul_const w).fun_mul ((((hasDerivAt_id' _).div_const q).log (by positivity)).sub_const 1)
  rw [hder.deriv]
  field_simp
  ring

/-- For positive b, d, G1, G2 and G3, the chemical potential at which phases 2 and 3 cross minus that at which phases 1 and 2 cross equals −δ·(b + d)/(b·d). Here δ = G2 − (d·G1 + b·G3)/(b + d) is the height of phase 2 above the line through phases 1 and 3. -/
theorem middle_phase_window_width_from_height_above_chord (b d G1 G2 G3 : ℝ) (hb : 0 < b) (hd : 0 < d) (hG1 : 0 < G1) (hG2 : 0 < G2) (hG3 : 0 < G3) :
    (G3 - G2) / d - (G2 - G1) / b = (-(G2 - (d * G1 + b * G3) / (b + d))) * (b + d) / (b * d) := by
  field_simp
  ring

end HydratedSurfacePhasesInWaterVapour
